import Mathlib

/-!
# Wall depletion in laminar tube flow: transmitted fraction and its radial correction

A dilute species (diffusivity D) travels in Poiseuille flow (mean velocity u) through a tube of radius R. The wall absorbs it over a zone of length L, with first-order rate constant k. P = uL/D is the Péclet number, Ds = kL/u the Damköhler number, a = √(1+4Ds/P), ss = aP/2, sg = sinh(ss)/ss, and Ms = (1+a²)sinh(ss)+2a·cosh(ss).

Assuming uniform cross-sections and Danckwerts boundary conditions gives the concentration θ(x) relative to the feed, where x is axial position divided by L, and the transmitted fraction etas = θ(1). With ψ(x) = θ(1−x) and primes for d/dx, i1s, i2s and i3s are the integrals over 0≤x≤1 of −ψ′θ′, ψ′θ and ψθ, each divided by etas. Their closed forms are taken as premises. To leading order in R/L, radial nonuniformity raises the transmitted fraction by the relative amount (R/L)²·P·Ds²·Gs, where Gs is a dimensionless factor.
-/

open Real

namespace WallDepletionInLaminarTubeFlow

/-- The hyperbolic form 2a·exp(P/2)/Ms of the transmitted fraction for uniform cross-sections equals the exponential form 4a·exp(P/2)/[(1+a)²exp(ss) − (1−a)²exp(−ss)], for positive a and P and a nonzero denominator. -/
theorem transmitted_fraction_hyperbolic_eq_exponential_form (a P ss Ms etas : ℝ) (ha : 0 < a) (hP : 0 < P)
    (hne : (1 + a) ^ 2 * exp ss - (1 - a) ^ 2 * exp (-ss) ≠ 0) (ess : ss = a * P / 2)
    (eMs : Ms = (1 + a ^ 2) * sinh ss + 2 * a * cosh ss)
    (eetas : etas = 4 * a * exp (P / 2) / ((1 + a) ^ 2 * exp ss - (1 - a) ^ 2 * exp (-ss))) :
    2 * a * exp (P / 2) / Ms = etas := by
  subst eetas eMs ess
  simp only [Real.sinh_eq, Real.cosh_eq, Real.tanh_eq_sinh_div_cosh]
  field_simp
  ring

/-- With the given closed forms of i1s, i2s and i3s, the terms for shear dispersion (i1s/48), coupling of shear and uptake (Ds·i2s/12) and radial diffusion resistance (Ds²·i3s/8) add up to Ds²·Gs. Here Gs = [3(a²+3) + (10a + 3(a²−3)/ss)·tanh(ss)] / (24a·[2a + (1+a²)·tanh(ss)]). -/
theorem radial_correction_terms_sum_to_closed_form (a P Ds ss Gs Ms sg i1s i2s i3s : ℝ) (ha : 0 < a) (hP : 0 < P)
    (eDs : Ds = P * (a ^ 2 - 1) / 4) (ess : ss = a * P / 2)
    (eGs : Gs = (3 * (a ^ 2 + 3) + (10 * a + 3 * (a ^ 2 - 3) / ss) * tanh ss) / (24 * a * (2 * a + (1 + a ^ 2) * tanh ss)))
    (eMs : Ms = (1 + a ^ 2) * sinh ss + 2 * a * cosh ss) (esg : sg = sinh ss / ss)
    (ei1s : i1s = 4 * Ds ^ 2 * (cosh ss - sg) / (a * Ms))
    (ei2s : i2s = 2 * Ds * (a * sinh ss + cosh ss - sg) / (a * Ms))
    (ei3s : i3s = ((a ^ 2 + 1) * cosh ss + 2 * a * sinh ss + (a ^ 2 - 1) * sg) / (a * Ms)) :
    i1s / 48 + Ds * i2s / 12 + Ds ^ 2 * i3s / 8 = Ds ^ 2 * Gs := by
  subst ei3s ei2s ei1s esg eMs eGs ess eDs
  simp only [Real.sinh_eq, Real.cosh_eq, Real.tanh_eq_sinh_div_cosh]
  field_simp
  ring

end WallDepletionInLaminarTubeFlow
